import Mathlib

/-!
# Copper polishing with competing oxidiser and complexant adsorption

A copper film is polished in a slurry containing an oxidiser and a complexant. Both adsorb on the same surface sites, at most one molecule per site, without interacting and at adsorption equilibrium. Copper leaves when a mechanical contact sweeps over two neighbouring sites, one holding oxidiser and the other complexant. The removal rate, a thickness per time, is then k·a·b/(1 + a + b)².

Here a and b are the dissolved concentrations of oxidiser and complexant, each multiplied by its adsorption equilibrium constant. The factor k is the removal rate divided by the product of the two coverages (fractions of sites occupied); it is proportional to pressure times sliding speed. At fixed b and k the rate peaks at a = 1 + b, and s is the oxidiser concentration divided by its value at this peak, so a = s·(1 + b).
-/

open Real

namespace CopperPolishingWithCompetingOxidiserAnd

/-- The derivative of the removal rate with respect to the scaled oxidiser concentration a, at fixed b and k, is k·b·(1 + b − a)/(1 + a + b)³. -/
theorem deriv_removal_rate_wrt_oxidiser (a b k : ℝ) (ha : 0 < a) (hb : 0 < b) (hk : 0 < k) :
    deriv (fun a ↦ k * a * b / (1 + a + b) ^ 2) a = k * b * (1 + b - a) / (1 + a + b) ^ 3 := by
  have hder : HasDerivAt (fun a ↦ k * a * b / (1 + a + b) ^ 2) _ a :=
    (((hasDerivAt_id' _).const_mul k).mul_const b).fun_div ((((hasDerivAt_id' _).const_add 1).add_const b).fun_pow 2) (by positivity)
  rw [hder.deriv]
  field_simp
  ring

/-- At a = 1 + b the removal rate equals k·b/(4·(1 + b)). -/
theorem removal_rate_at_oxidiser_peak (b k : ℝ) (hb : 0 < b) (hk : 0 < k) :
    k * (1 + b) * b / (1 + (1 + b) + b) ^ 2 = k * b / (4 * (1 + b)) := by
  field_simp
  ring

/-- The removal rate at a = 1 + b exceeds the rate at an arbitrary a by k·b·(a − 1 − b)²/(4·(1 + b)·(1 + a + b)²). -/
theorem peak_rate_sub_removal_rate (a b k : ℝ) (ha : 0 < a) (hb : 0 < b) (hk : 0 < k) :
    k * b / (4 * (1 + b)) - k * a * b / (1 + a + b) ^ 2 = k * b * (a - 1 - b) ^ 2 / (4 * (1 + b) * (1 + a + b) ^ 2) := by
  field_simp
  ring

/-- When the oxidiser concentration is s times its peak value, the removal rate is the peak rate k·b/(4·(1 + b)) times 4·s/(1 + s)². -/
theorem removal_rate_in_units_of_peak (b k s : ℝ) (hb : 0 < b) (hk : 0 < k) (hs : 0 < s) :
    k * (s * (1 + b)) * b / (1 + s * (1 + b) + b) ^ 2 = k * b / (4 * (1 + b)) * 4 * s / (1 + s) ^ 2 := by
  field_simp
  ring

/-- The ratio of removal rate to peak rate, 4·s/(1 + s)², is the same for the relative oxidiser concentrations s and 1/s. -/
theorem relative_rate_invariant_under_inversion (s : ℝ) (hs : 0 < s) :
    4 * (1 / s) / (1 + 1 / s) ^ 2 = 4 * s / (1 + s) ^ 2 := by
  field_simp
  ring

/-- The derivative of the peak removal rate k·b/(4·(1 + b)) with respect to the scaled complexant concentration b, at fixed k, is k/(4·(1 + b)²). -/
theorem deriv_peak_rate_wrt_complexant (b k : ℝ) (hb : 0 < b) (hk : 0 < k) :
    deriv (fun b ↦ k * b / (4 * (1 + b))) b = k / (4 * (1 + b) ^ 2) := by
  have hder : HasDerivAt (fun b ↦ k * b / (4 * (1 + b))) _ b :=
    ((hasDerivAt_id' _).const_mul k).fun_div (((hasDerivAt_id' _).const_add 1).const_mul 4) (by positivity)
  rw [hder.deriv]
  field_simp
  ring

/-- The derivative of the removal rate with respect to the scaled complexant concentration b, at fixed a and k, is k·a·(1 + a − b)/(1 + a + b)³. -/
theorem deriv_removal_rate_wrt_complexant (a b k : ℝ) (ha : 0 < a) (hb : 0 < b) (hk : 0 < k) :
    deriv (fun b ↦ k * a * b / (1 + a + b) ^ 2) b = k * a * (1 + a - b) / (1 + a + b) ^ 3 := by
  have hder : HasDerivAt (fun b ↦ k * a * b / (1 + a + b) ^ 2) _ b :=
    ((hasDerivAt_id' _).const_mul (k * a)).fun_div (((hasDerivAt_id' _).const_add (1 + a)).fun_pow 2) (by positivity)
  rw [hder.deriv]
  field_simp
  ring

/-- If oxidiser and complexant adsorb on separate families of sites and the rate is k·(a/(1 + a))·(b/(1 + b)), its derivative with respect to a at fixed b and k is k·b/((1 + b)·(1 + a)²). -/
theorem deriv_separate_sites_rate_wrt_oxidiser (a b k : ℝ) (ha : 0 < a) (hb : 0 < b) (hk : 0 < k) :
    deriv (fun a ↦ k * a / (1 + a) * b / (1 + b)) a = k * b / ((1 + b) * (1 + a) ^ 2) := by
  have hder : HasDerivAt (fun a ↦ k * a / (1 + a) * b / (1 + b)) _ a :=
    ((((hasDerivAt_id' _).const_mul k).fun_div ((hasDerivAt_id' _).const_add 1) (by positivity)).mul_const b).div_const (1 + b)
  rw [hder.deriv]
  field_simp
  ring

end CopperPolishingWithCompetingOxidiserAnd
